import Mathlib

/-!
# Removal efficiency of CHF₃ in an abatement unit: uncertainty and dilution

An abatement unit removes CHF₃ from a gas stream, and nitrogen may be added before or after it. The mole fractions of CHF₃ at the inlet and outlet sampling points are ci and co. The dilution factor dd is the total molar flow at the outlet point divided by that at the inlet point. The removal efficiency is f = 1 − dd·co/ci. The measured co, ci and dd have independent errors with small relative standard uncertainties ro, ri and rd, which are propagated to first order.

For a shift of nitrogen between the two sides of the unit, Qi is the total molar flow at the inlet point before the shift, and ff is the factor by which the shift multiplies it. The total molar flow Qo at the outlet point and the molar feed nf of CHF₃ stay the same.
-/

open Real

namespace RemovalEfficiencyOfChfInAn

/-- The squared first-order contributions of the outlet mole fraction, the inlet mole fraction and the dilution factor to the uncertainty of the removal efficiency add up to (1 − f)²·(ro² + ri² + rd²). -/
theorem removal_efficiency_variance_first_order (co ci dd ro ri rd f : ℝ) (hco : 0 < co) (hci : 0 < ci) (hdd : 0 < dd) (hro : 0 < ro)
    (hri : 0 < ri) (hrd : 0 < rd) (ef : f = 1 - dd * co / ci) :
    (deriv (fun co ↦ 1 - dd * co / ci) co * co * ro) ^ 2 + (deriv (fun ci ↦ 1 - dd * co / ci) ci * ci * ri) ^ 2 + (deriv (fun dd ↦ 1 - dd * co / ci) dd * dd * rd) ^ 2 = (1 - f) ^ 2 * (ro ^ 2 + ri ^ 2 + rd ^ 2) := by
  subst ef
  have hder1 : HasDerivAt (fun co ↦ 1 - dd * co / ci) _ co :=
    (((hasDerivAt_id' _).const_mul dd).div_const ci).const_sub 1
  have hder2 : HasDerivAt (fun ci ↦ 1 - dd * co / ci) _ ci :=
    ((hasDerivAt_const _ (dd * co)).fun_div (hasDerivAt_id' _) (by positivity)).const_sub 1
  have hder3 : HasDerivAt (fun dd ↦ 1 - dd * co / ci) _ dd :=
    (((hasDerivAt_id' _).mul_const co).div_const ci).const_sub 1
  rw [hder1.deriv, hder2.deriv, hder3.deriv]
  field_simp
  ring

/-- After the inlet flow has been multiplied by ff, the dilution factor Qo/(ff·Qi) divided by the inlet mole fraction nf/(ff·Qi) equals Qo/nf, whatever the positive value of ff. -/
theorem dilution_factor_div_inlet_fraction_eq_outlet_flow_div_feed (Qi Qo nf ff : ℝ) (hQi : 0 < Qi) (hQo : 0 < Qo) (hnf : 0 < nf) (hff : 0 < ff) :
    Qo / (ff * Qi) / (nf / (ff * Qi)) = Qo / nf := by
  field_simp

end RemovalEfficiencyOfChfInAn
